import Mathlib

/-!
# Outgassing in a long tube between pumps: pump condition and random walk

A long, narrow tube carries an endless row of identical pumps at spacing L. Its wall releases gas uniformly and does not pump. The flow is steady, isothermal and free molecular, and amounts of gas are counted as pressure times volume. G is the flow released per unit length of tube, S is the pumping speed of each pump at the tube, and cs is the conductance of a piece of tube times its length. The position x runs along the axis from one pump at 0 to the next at L. The pressure profile between them is G · (L/S + x(L − x)/(2·cs)). In the random-walk picture, x is the point where a molecule starts; it moves along the axis with equal chances to the left and right until it first reaches a pump position.
-/

open Real

namespace OutgassingInALongTubeBetween

/-- For the parabolic pressure profile, 2·cs times the pressure gradient at the pump at x = 0 equals S times the pressure there. The flow reaching the pump from its two sides is thus the flow it removes. -/
theorem inflow_from_both_sides_eq_pumped_flow (L S G cs : ℝ) (hL : 0 < L) (hS : 0 < S) (hG : 0 < G) (hcs : 0 < cs) :
    2 * cs * deriv (fun x ↦ G * (L / S + x * (L - x) / (2 * cs))) 0 = S * (G * (L / S + 0 * (L - 0) / (2 * cs))) := by
  have hder : HasDerivAt (fun x ↦ G * (L / S + x * (L - x) / (2 * cs))) _ 0 :=
    ((((hasDerivAt_id' _).fun_mul ((hasDerivAt_id' _).const_sub L)).div_const (2 * cs)).const_add (L / S)).const_mul G
  rw [hder.deriv]
  field_simp
  ring

/-- If a molecule starting at x arrives at L with probability x/L and at 0 with probability 1 − x/L, its mean-square displacement on arrival is x(L − x). -/
theorem mean_square_displacement_at_first_pump (x L : ℝ) (hx : 0 < x) (hL : 0 < L) :
    x / L * (L - x) ^ 2 + (1 - x / L) * x ^ 2 = x * (L - x) := by
  field_simp
  ring

end OutgassingInALongTubeBetween
